import Mathlib

/-!
# Trace and diagonal elements of the tensor operator of an octahedral spherical top

An octahedral spherical top, without external fields or nuclear spin, has its rotational levels split by a term proportional to Ω = 10S−6(𝐉²)²+2𝐉², where S = Jx⁴+Jy⁴+Jz⁴. The components refer to the molecule's fourfold axes, in units of ħ, with signs chosen so that [Jx,Jy] = iJz.

In a level with integer quantum number J, X = J(J+1) is the eigenvalue of 𝐉², k that of Jz, and pk = X−k² that of P = Jx²+Jy². The symbol dk denotes the closed form of the diagonal element ⟨k|Ω|k⟩.

Taken as given are the trace Tr S = X(2J+1)(3X−1)/5, the ladder relations J±|k⟩ = √(X−k(k±1))|k±1⟩ for J± = Jx±iJy, and the decomposition S = Jz⁴ + P²/2 + (J₋²J₊²+J₊²J₋²)/8 + (J₊⁴+J₋⁴)/8, whose last term has no diagonal elements. The theorems are algebraic identities, stated for real X > 0 and k > 0.
-/

open Real

namespace TraceAndDiagonalElementsOfThe

/-- The expression 2X(3X−1) − 6X² + 2X, which is the trace of Ω over a level divided by 2J+1, equals zero. -/
theorem tensor_trace_per_state_vanishes (X : ℝ) (hX : 0 < X) :
    2 * X * (3 * X - 1) - 6 * X ^ 2 + 2 * X = 0 := by
  ring

/-- The diagonal elements of J₋²J₊² and J₊²J₋², written as products of squared ladder coefficients, add up to 2pk² − 4pk + 6k². -/
theorem mixed_ladder_products_sum (X k pk : ℝ) (hX : 0 < X) (hk : 0 < k) (epk : pk = X - k ^ 2) :
    (X - k * (k + 1)) * (X - (k + 1) * (k + 2)) + (X - k * (k - 1)) * (X - (k - 1) * (k - 2)) = 2 * pk ^ 2 - 4 * pk + 6 * k ^ 2 := by
  subst epk
  ring

/-- Written in terms of pk as (pk−k)(pk−3k−2) and (pk+k)(pk+3k−2), the diagonal elements of J₋²J₊² and J₊²J₋² add up to 2pk² − 4pk + 6k². -/
theorem mixed_ladder_products_sum_in_pk (X k pk : ℝ) (hX : 0 < X) (hk : 0 < k) (epk : pk = X - k ^ 2) :
    (pk - k) * (pk - 3 * k - 2) + (pk + k) * (pk + 3 * k - 2) = 2 * pk ^ 2 - 4 * pk + 6 * k ^ 2 := by
  subst epk
  ring

/-- The contributions of Jz⁴, P²/2 and one eighth of the mixed ladder products to the diagonal element of S add up to k⁴ + 3pk²/4 − pk/2 + 3k²/4. -/
theorem quartic_sum_diagonal_contributions_combine (X k pk : ℝ) (hX : 0 < X) (hk : 0 < k) (epk : pk = X - k ^ 2) :
    k ^ 4 + pk ^ 2 / 2 + (2 * pk ^ 2 - 4 * pk + 6 * k ^ 2) / 8 = k ^ 4 + 3 * pk ^ 2 / 4 - pk / 2 + 3 * k ^ 2 / 4 := by
  subst epk
  ring

/-- Inserting the expression for the diagonal element of S into 10S − 6X² + 2X gives dk = [35k⁴ − (30X−25)k² + 3X² − 6X]/2. -/
theorem tensor_diagonal_element_closed_form (X k dk pk : ℝ) (hX : 0 < X) (hk : 0 < k)
    (edk : dk = (35 * k ^ 4 - (30 * X - 25) * k ^ 2 + 3 * X ^ 2 - 6 * X) / 2)
    (epk : pk = X - k ^ 2) :
    10 * (k ^ 4 + 3 * pk ^ 2 / 4 - pk / 2 + 3 * k ^ 2 / 4) - 6 * X ^ 2 + 2 * X = dk := by
  subst epk edk
  ring

end TraceAndDiagonalElementsOfThe
